import Mathlib

/-!
# Run-to-run control of polish time under pad wear

A tool polishes one wafer per run while its pad wears. Run t removes the thickness y1 = al + bs·u1 + de·t + n1, with intercept al, true gain bs, polish time u1, drift per run de and noise n1; n2 and n3 are the noise of runs t+1 and t+2. The controller has target thickness T0, model gain b and weight w, and sets the polish time to (T0 − intercept estimate)/b. Estimate ap sets run t. Without delay, a1 sets run t+1, which removes y2. With readings one run late, aq sets run t+1 (removal yq), and aI (incremental rule) or aP (paired rule) sets run t+2 (removal yI or yP). Further, xi is true gain over model gain, x = w·xi the loop gain and lam = 1 − w·xi. In mean_square_error_derivative only, bs is the noise standard deviation.
-/

open Real

namespace RunToRunControlOfPolish

/-- Without delay, the thickness error (removal minus target) of the next run is the present error times 1 − w·bs/b, plus the drift per run and the change in noise. -/
theorem error_recursion_without_delay (w b bs al de T0 ap n1 n2 t u1 y1 a1 y2 : ℝ) (hw : 0 < w) (hb : 0 < b) (hbs : 0 < bs)
    (eu1 : u1 = (T0 - ap) / b) (ey1 : y1 = al + bs * u1 + de * t + n1)
    (ea1 : a1 = w * (y1 - b * u1) + (1 - w) * ap)
    (ey2 : y2 = al + bs * (T0 - a1) / b + de * (t + 1) + n2) :
    y2 - T0 = (1 - w * bs / b) * (y1 - T0) + de + n2 - n1 := by
  subst ey2 ea1 ey1 eu1
  field_simp
  ring

/-- For positive lam, the error variance 2/(1 + lam), in units of the noise variance, is unchanged by the variance recursion without delay. -/
theorem error_variance_fixed_point (lam : ℝ) (hlam : 0 < lam) :
    lam ^ 2 * 2 / (1 + lam) + 2 * (1 - lam) = 2 / (1 + lam) := by
  field_simp
  ring

/-- The asymptotic mean square error without delay, de²/x² + 2·bs²/(2 − x), has the derivative −2·de²/x³ + 2·bs²/(2 − x)² with respect to the loop gain x. -/
theorem mean_square_error_derivative (bs x de : ℝ) (hbs : 0 < bs) (hx : 0 < x) (hne : 2 - x ≠ 0) (hne1 : (2 - x) ^ 2 ≠ 0) :
    deriv (fun x ↦ de ^ 2 / x ^ 2 + 2 * bs ^ 2 / (2 - x)) x = (-2) * de ^ 2 / x ^ 3 + 2 * bs ^ 2 / (2 - x) ^ 2 := by
  have hder : HasDerivAt (fun x ↦ de ^ 2 / x ^ 2 + 2 * bs ^ 2 / (2 - x)) _ x :=
    ((hasDerivAt_const _ (de ^ 2)).fun_div ((hasDerivAt_id' _).fun_pow 2) (by positivity)).fun_add ((hasDerivAt_const _ (2 * bs ^ 2)).fun_div ((hasDerivAt_id' _).const_sub 2) hne)
  rw [hder.deriv]
  field_simp
  ring

/-- When the late error is added with weight w to the current estimate, the error of run t+2 is that of run t+1 minus w·bs/b times that of run t, plus the drift per run and the change in noise. -/
theorem error_recursion_incremental_rule (w b bs al de T0 ap aq n1 n2 n3 t u1 y1 aI yI yq : ℝ) (hw : 0 < w) (hb : 0 < b)
    (hbs : 0 < bs) (eu1 : u1 = (T0 - ap) / b) (ey1 : y1 = al + bs * u1 + de * t + n1)
    (eaI : aI = aq + w * (y1 - T0)) (eyI : yI = al + bs * (T0 - aI) / b + de * (t + 2) + n3)
    (eyq : yq = al + bs * (T0 - aq) / b + de * (t + 1) + n2) :
    yI - T0 = yq - T0 - w * bs / b * (y1 - T0) + de + n3 - n2 := by
  subst eyq eyI eaI ey1 eu1
  ring

/-- When the late reading is combined with its own polish time, the error of run t+2 is the error of run t+1 times 1 − w, plus the error of run t times w·(1 − bs/b), plus the drift term (1 + w)·de and a weighted combination of the noise of the three runs. -/
theorem error_recursion_paired_rule (w b bs al de T0 ap aq n1 n2 n3 t u1 y1 aP yP yq : ℝ) (hw : 0 < w) (hb : 0 < b)
    (hbs : 0 < bs) (eu1 : u1 = (T0 - ap) / b) (ey1 : y1 = al + bs * u1 + de * t + n1)
    (eaP : aP = w * (y1 - b * u1) + (1 - w) * aq)
    (eyP : yP = al + bs * (T0 - aP) / b + de * (t + 2) + n3)
    (eyq : yq = al + bs * (T0 - aq) / b + de * (t + 1) + n2) :
    yP - T0 = (1 - w) * (yq - T0) + w * (1 - bs / b) * (y1 - T0) + (1 + w) * de + n3 - (1 - w) * n2 - w * n1 := by
  subst eyq eyP eaP ey1 eu1
  field_simp
  ring

/-- The constant mean error (1 + w)·de/(w·xi) satisfies the mean error recursion of the paired rule. -/
theorem mean_error_fixed_point_paired_rule (w xi de : ℝ) (hw : 0 < w) (hxi : 0 < xi) :
    (1 - w) * (1 + w) * de / (w * xi) + w * (1 - xi) * (1 + w) * de / (w * xi) + (1 + w) * de = (1 + w) * de / (w * xi) := by
  field_simp
  ring

end RunToRunControlOfPolish
